import Mathlib

/-!
# Oxygen coverage and etch rate of a carbon film

An oxygen-argon plasma etches a carbon film with n atoms per volume and sg surface sites per area. Oxygen binds only to free sites, one atom per site; each oxidised site leaves as CO with one carbon atom, exposing a new free site.

Fluxes are per area and time: fa is the oxygen flux binding to a fully free floor; fK and fb are the thermal and ion-induced CO fluxes from a fully oxidised floor, and fc = fK + fb. All are constant in time.

The oxidised fraction of floor sites is th0 initially, tht at time t and th in the steady state; tau is its relaxation time. The floor recedes at the steady speed rate. A vertical wall receives no ions and g0 times the floor's oxygen flux, with the same fK; its steady speed is wall, and qq is the wall-to-floor speed ratio.
-/

open Real

namespace OxygenCoverageAndEtchRateOf

/-- A coverage that relaxes exponentially from th0 to th with time constant tau satisfies the balance of oxidised sites: their rate of change is the oxidation rate minus the CO release rate. -/
theorem exponential_relaxation_satisfies_site_balance (fa fK fb sg t th0 fc tau th tht : ℝ) (hfa : 0 < fa) (hfK : 0 < fK) (hfb : 0 < fb)
    (hsg : 0 < sg) (ht : 0 < t) (hth0 : 0 < th0) (efc : fc = fK + fb)
    (etau : tau = sg / (fa + fc)) (eth : th = fa / (fa + fc))
    (etht : tht = th + (th0 - th) * exp ((-t) / tau)) :
    sg * deriv (fun t ↦ fa / (fa + (fK + fb)) + (th0 - fa / (fa + (fK + fb))) * exp ((-t) / (sg / (fa + (fK + fb))))) t = fa * (1 - tht) - fc * tht := by
  subst etht eth etau efc
  have hder : HasDerivAt (fun t ↦ fa / (fa + (fK + fb)) + (th0 - fa / (fa + (fK + fb))) * exp ((-t) / (sg / (fa + (fK + fb))))) _ t :=
    (((hasDerivAt_id' _).fun_neg.div_const (sg / (fa + (fK + fb)))).exp.const_mul (th0 - fa / (fa + (fK + fb)))).const_add (fa / (fa + (fK + fb)))
  rw [hder.deriv]
  field_simp
  ring

/-- The limiting depth offset due to the initial coverage, fc·tau/n·(th0 − th), equals sg/n times the steady free fraction 1 − th times the coverage difference th0 − th. -/
theorem limiting_depth_offset_from_initial_coverage (fa fK fb sg n th0 fc tau th : ℝ) (hfa : 0 < fa) (hfK : 0 < fK) (hfb : 0 < fb)
    (hsg : 0 < sg) (hn : 0 < n) (hth0 : 0 < th0) (efc : fc = fK + fb)
    (etau : tau = sg / (fa + fc)) (eth : th = fa / (fa + fc)) :
    fc * tau / n * (th0 - th) = sg / n * (1 - th) * (th0 - th) := by
  subst eth etau efc
  field_simp
  ring

/-- Removing one carbon atom per site in each mean cycle time, sg/fa for oxidation plus sg/fc for release, gives the steady floor etch rate. -/
theorem etch_rate_from_mean_cycle_time (fa fK fb sg n fc rate : ℝ) (hfa : 0 < fa) (hfK : 0 < fK) (hfb : 0 < fb) (hsg : 0 < sg)
    (hn : 0 < n) (efc : fc = fK + fb) (erate : rate = fa * fc / (n * (fa + fc))) :
    sg / n / (sg / fa + sg / fc) = rate := by
  subst erate efc
  field_simp
  ring

/-- The logarithmic derivative of the steady floor etch rate with respect to ln fa, at fixed fK and fb, equals the steady fraction of free sites, 1 − th. -/
theorem floor_rate_response_to_oxidation_flux (fa fK fb n fc th : ℝ) (hfa : 0 < fa) (hfK : 0 < fK) (hfb : 0 < fb) (hn : 0 < n)
    (efc : fc = fK + fb) (eth : th = fa / (fa + fc)) :
    fa * deriv (fun fa ↦ log (fa * (fK + fb) / (n * (fa + (fK + fb))))) fa = 1 - th := by
  subst eth efc
  have hder : HasDerivAt (fun fa ↦ log (fa * (fK + fb) / (n * (fa + (fK + fb))))) _ fa :=
    (((hasDerivAt_id' _).mul_const (fK + fb)).fun_div (((hasDerivAt_id' _).add_const (fK + fb)).const_mul n) (by positivity)).log (by positivity)
  rw [hder.deriv]
  field_simp

/-- The logarithmic derivative of the steady floor etch rate with respect to ln fK, at fixed fa and fb, equals the steady coverage times the thermal share of the CO release, fK/fc. -/
theorem floor_rate_response_to_thermal_flux (fa fK fb n fc th : ℝ) (hfa : 0 < fa) (hfK : 0 < fK) (hfb : 0 < fb) (hn : 0 < n)
    (efc : fc = fK + fb) (eth : th = fa / (fa + fc)) :
    fK * deriv (fun fK ↦ log (fa * (fK + fb) / (n * (fa + (fK + fb))))) fK = th * fK / fc := by
  subst eth efc
  have hder : HasDerivAt (fun fK ↦ log (fa * (fK + fb) / (n * (fa + (fK + fb))))) _ fK :=
    ((((hasDerivAt_id' _).add_const fb).const_mul fa).fun_div ((((hasDerivAt_id' _).add_const fb).const_add fa).const_mul n) (by positivity)).log (by positivity)
  rw [hder.deriv]
  field_simp
  ring

/-- The logarithmic derivative of the steady floor etch rate with respect to ln fb, at fixed fa and fK, equals the steady coverage times the ion-induced share of the CO release, fb/fc. -/
theorem floor_rate_response_to_ion_induced_flux (fa fK fb n fc th : ℝ) (hfa : 0 < fa) (hfK : 0 < fK) (hfb : 0 < fb) (hn : 0 < n)
    (efc : fc = fK + fb) (eth : th = fa / (fa + fc)) :
    fb * deriv (fun fb ↦ log (fa * (fK + fb) / (n * (fa + (fK + fb))))) fb = th * fb / fc := by
  subst eth efc
  have hder : HasDerivAt (fun fb ↦ log (fa * (fK + fb) / (n * (fa + (fK + fb))))) _ fb :=
    ((((hasDerivAt_id' _).const_add fK).const_mul fa).fun_div ((((hasDerivAt_id' _).const_add fK).const_add fa).const_mul n) (by positivity)).log (by positivity)
  rw [hder.deriv]
  field_simp
  ring

/-- The steady etch rate of the wall divided by that of the floor equals g0·fK·(fa + fK + fb) / ((g0·fa + fK)·fc). -/
theorem wall_to_floor_etch_rate_ratio (fa fK fb n g0 fc qq rate wall : ℝ) (hfa : 0 < fa) (hfK : 0 < fK) (hfb : 0 < fb)
    (hn : 0 < n) (hg0 : 0 < g0) (efc : fc = fK + fb)
    (eqq : qq = g0 * fK * (fa + fK + fb) / ((g0 * fa + fK) * fc))
    (erate : rate = fa * fc / (n * (fa + fc)))
    (ewall : wall = g0 * fa * fK / (n * (g0 * fa + fK))) :
    wall / rate = qq := by
  subst ewall erate eqq efc
  field_simp
  ring

/-- The derivative of the wall-to-floor etch rate ratio with respect to fa, at fixed fK, fb and g0, is g0·fK·(fK − g0·fc) / (fc·(g0·fa + fK)²). -/
theorem deriv_rate_ratio_wrt_oxidation_flux (fa fK fb g0 fc : ℝ) (hfa : 0 < fa) (hfK : 0 < fK) (hfb : 0 < fb) (hg0 : 0 < g0)
    (efc : fc = fK + fb) :
    deriv (fun fa ↦ g0 * fK * (fa + fK + fb) / ((g0 * fa + fK) * (fK + fb))) fa = g0 * fK * (fK - g0 * fc) / (fc * (g0 * fa + fK) ^ 2) := by
  subst efc
  have hder : HasDerivAt (fun fa ↦ g0 * fK * (fa + fK + fb) / ((g0 * fa + fK) * (fK + fb))) _ fa :=
    ((((hasDerivAt_id' _).add_const fK).add_const fb).const_mul (g0 * fK)).fun_div ((((hasDerivAt_id' _).const_mul g0).add_const fK).mul_const (fK + fb)) (by positivity)
  rw [hder.deriv]
  field_simp
  ring

/-- The logarithmic derivative of the steady wall etch rate with respect to ln fK, at fixed fa and g0, equals g0·fa/(g0·fa + fK), the steady coverage of the wall. -/
theorem wall_rate_response_to_thermal_flux (fa fK n g0 : ℝ) (hfa : 0 < fa) (hfK : 0 < fK) (hn : 0 < n) (hg0 : 0 < g0) :
    fK * deriv (fun fK ↦ log (g0 * fa * fK / (n * (g0 * fa + fK)))) fK = g0 * fa / (g0 * fa + fK) := by
  have hder : HasDerivAt (fun fK ↦ log (g0 * fa * fK / (n * (g0 * fa + fK)))) _ fK :=
    (((hasDerivAt_id' _).const_mul (g0 * fa)).fun_div (((hasDerivAt_id' _).const_add (g0 * fa)).const_mul n) (by positivity)).log (by positivity)
  rw [hder.deriv]
  field_simp
  ring

end OxygenCoverageAndEtchRateOf
